import Mathlib

/-!
# Singlet and triplet excitation energies of two electrons in two orbitals

Two electrons fill one real orbital, and a second is empty. Ds is the Hartree–Fock orbital gap D, Js and Ks are the Coulomb and exchange integrals J and K between the orbitals, and ad is a = D − J + K. Taken as given, for a > 0: time-dependent Hartree–Fock (TDHF) yields squared excitation energies a(a + 2K) for the singlet and a(a − 2K) for the triplet; the Tamm–Dancoff excitation energies are a + K and a − K.

Conversely, from the TDHF singlet and triplet excitation energies xs and xt one infers a as af = √((xs² + xt²)/2) and K as Kf = (xs² − xt²)/(4 af).

The Hubbard dimer has hopping amplitude −th and on-site repulsion Uh; its parameters are taken as D = 2 th and J = K = Uh/2.
-/

open Real

namespace SingletAndTripletExcitationEnergiesOf

/-- The squared Tamm–Dancoff singlet energy (a + K)² exceeds the squared TDHF singlet energy a(a + 2K) by K². -/
theorem singlet_tamm_dancoff_sq_sub_tdhf_sq_eq_exchange_sq (Ds Js Ks ad : ℝ) (hDs : 0 < Ds) (hJs : 0 < Js) (hKs : 0 < Ks) (ead : ad = Ds - Js + Ks) :
    (ad + Ks) ^ 2 - ad * (ad + 2 * Ks) = Ks ^ 2 := by
  subst ead
  ring

/-- The squared Tamm–Dancoff triplet energy (a − K)² exceeds the squared TDHF triplet energy a(a − 2K) by K². -/
theorem triplet_tamm_dancoff_sq_sub_tdhf_sq_eq_exchange_sq (Ds Js Ks ad : ℝ) (hDs : 0 < Ds) (hJs : 0 < Js) (hKs : 0 < Ks) (ead : ad = Ds - Js + Ks) :
    (ad - Ks) ^ 2 - ad * (ad - 2 * Ks) = Ks ^ 2 := by
  subst ead
  ring

/-- For positive singlet and triplet excitation energies xs and xt, the ratio K/a of the inferred parameters equals (xs² − xt²)/(2(xs² + xt²)). -/
theorem inferred_exchange_ratio_from_excitation_energies (xs xt af Kf : ℝ) (hxs : 0 < xs) (hxt : 0 < xt) (eaf : af = √((xs ^ 2 + xt ^ 2) / 2))
    (eKf : Kf = (xs ^ 2 - xt ^ 2) / (4 * af)) :
    Kf / af = (xs ^ 2 - xt ^ 2) / (2 * (xs ^ 2 + xt ^ 2)) := by
  subst eKf eaf
  field_simp
  rw [Real.sq_sqrt (by positivity)]
  ring

/-- With the Hubbard dimer's parameters, the TDHF expression a(a + 2K) for the squared singlet energy equals 2 th (2 th + Uh). -/
theorem hubbard_dimer_tdhf_singlet_energy_sq (th Uh : ℝ) (hth : 0 < th) (hUh : 0 < Uh) :
    (2 * th - Uh / 2 + Uh / 2) * (2 * th - Uh / 2 + Uh / 2 + 2 * (Uh / 2)) = 2 * th * (2 * th + Uh) := by
  ring

/-- With the Hubbard dimer's parameters, the TDHF expression a(a − 2K) for the squared triplet energy equals 2 th (2 th − Uh). -/
theorem hubbard_dimer_tdhf_triplet_energy_sq (th Uh : ℝ) (hth : 0 < th) (hUh : 0 < Uh) :
    (2 * th - Uh / 2 + Uh / 2) * (2 * th - Uh / 2 + Uh / 2 - 2 * (Uh / 2)) = 2 * th * (2 * th - Uh) := by
  ring

end SingletAndTripletExcitationEnergiesOf
